import Mathlib

/-!
# Exchange in a uniform electron gas: the logarithmic kernel

Electrons in a parabolic band form a uniform gas on a smooth positive background, with both spins equally occupied. To first order in their Coulomb repulsion, the exchange energy density is a negative constant times the double integral of k · p · L · f(k) · f(p) over k and p. Here k and p are the wave numbers (magnitudes of the wave vectors) of two electrons, f is the Fermi function, and L = ln|(k + p)/(k − p)| comes from integrating the Coulomb interaction over the directions. In the theorems L is written with log, which for real numbers is the natural logarithm of the absolute value. When the exchange energy density is differentiated with respect to the chemical potential of the ideal gas, an integration by parts over k leaves the factor p · ∂L/∂k in the integrand. The theorems concern this factor.
-/

open Real

namespace ExchangeInAUniformElectronGas

/-- For two different positive wave numbers k and p, the derivative of ln|(k + p)/(k − p)| with respect to k, multiplied by p, is 2p²/(p² − k²). -/
theorem deriv_exchange_log_mul_wave_number (k p : ℝ) (hk : 0 < k) (hp : 0 < p) (hne : k - p ≠ 0) (hne1 : p ^ 2 - k ^ 2 ≠ 0) :
    deriv (fun k ↦ log ((k + p) / (k - p))) k * p = 2 * p ^ 2 / (p ^ 2 - k ^ 2) := by
  have hder : HasDerivAt (fun k ↦ log ((k + p) / (k - p))) _ k :=
    (((hasDerivAt_id' _).add_const p).fun_div ((hasDerivAt_id' _).sub_const p) hne).log (by positivity)
  rw [hder.deriv]
  field_simp
  ring

/-- For two different positive wave numbers k and p, the average of the factor 2p²/(p² − k²) and its mirror image 2k²/(k² − p²) is 1. -/
theorem exchange_factor_symmetric_average_eq_one (k p : ℝ) (hk : 0 < k) (hp : 0 < p) (hne : p ^ 2 - k ^ 2 ≠ 0) (hne1 : k ^ 2 - p ^ 2 ≠ 0) :
    (2 * p ^ 2 / (p ^ 2 - k ^ 2) + 2 * k ^ 2 / (k ^ 2 - p ^ 2)) / 2 = 1 := by
  field_simp
  ring

end ExchangeInAUniformElectronGas
